import Mathlib

/-!
# Tip field of a floating-gate edge inside a concentric or displaced erase gate

A floating-gate edge is modelled as an infinitely long conducting cylinder of radius rs, surrounded by an erase gate. Both are equipotentials, separated by uniform, charge-free oxide of thickness ts at the tip; bs = rs + ts and Ls = ln(bs/rs). For a concentric gate, the surface field per unit oxide voltage is 1/(rs·Ls).

To thicken the oxide away from the tip, the gate radius is enlarged to bs + ds and its centre moved by ds away from the tip. In the complex cross-sectional coordinate z, centred on the edge's axis, the gate crosses the real axis at z = bs and z = −cs, where cs = bs + 2·ds. The Möbius map (z − pp·rs)/(rs − pp·z), with parameter 0 < pp < 1, makes the electrodes concentric when these two points have opposite images: (bs − pp·rs)/(rs − pp·bs) = (cs + pp·rs)/(rs + pp·cs).
-/

open Real

namespace TipFieldOfAFloatingGate

/-- For concentric electrodes, the derivative of the surface field per unit voltage with respect to the oxide thickness ts, at fixed rs, equals −1/(bs·Ls) times that field per unit voltage, 1/(rs·Ls). -/
theorem concentric_field_per_volt_deriv_thickness (rs ts bs Ls : ℝ) (hrs : 0 < rs) (hts : 0 < ts) (hne : rs * log ((rs + ts) / rs) ≠ 0)
    (hne1 : bs * Ls ≠ 0) (hne2 : rs * Ls ≠ 0) (ebs : bs = rs + ts) (eLs : Ls = log (bs / rs)) :
    deriv (fun ts ↦ 1 / (rs * log ((rs + ts) / rs))) ts = (-1) / (rs * Ls) / (bs * Ls) := by
  subst eLs ebs
  have hder : HasDerivAt (fun ts ↦ 1 / (rs * log ((rs + ts) / rs))) _ ts :=
    (hasDerivAt_const _ 1).fun_div (((((hasDerivAt_id' _).const_add rs).div_const rs).log (by positivity)).const_mul rs) hne
  rw [hder.deriv]
  field_simp
  ring

/-- The difference of the two cross-multiplied sides of the opposite-image condition equals twice the quadratic rs·ds·(1 + pp²) − (bs·cs − rs²)·pp in the map parameter pp. -/
theorem opposite_images_cross_difference_eq_quadratic (rs ts ds pp bs cs : ℝ) (hrs : 0 < rs) (hts : 0 < ts) (hds : 0 < ds) (hpp : 0 < pp)
    (ebs : bs = rs + ts) (ecs : cs = bs + 2 * ds) :
    (cs + pp * rs) * (rs - pp * bs) - (bs - pp * rs) * (rs + pp * cs) = 2 * (rs * ds * (1 + pp ^ 2) - (bs * cs - rs ^ 2) * pp) := by
  subst ecs ebs
  ring

/-- At pp = rs/bs, the quadratic rs·ds·(1 + pp²) − (bs·cs − rs²)·pp, with cs = rs + ts + 2·ds, takes the value −rs·(bs + ds)·(bs² − rs²)/bs². -/
theorem map_parameter_quadratic_at_radius_ratio (rs ts ds bs : ℝ) (hrs : 0 < rs) (hts : 0 < ts) (hds : 0 < ds) (ebs : bs = rs + ts) :
    rs * ds * (1 + (rs / bs) ^ 2) - ((rs + ts) * (rs + ts + 2 * ds) - rs ^ 2) * (rs / bs) = (-rs) * (bs + ds) * (bs ^ 2 - rs ^ 2) / bs ^ 2 := by
  subst ebs
  field_simp
  ring

end TipFieldOfAFloatingGate
